import Mathlib

/-!
# Read-out signal of a ferroelectric capacitor on a floating bit line

A ferroelectric capacitor is read by raising its plate line from zero to the supply voltage vd, while its other electrode sits on an isolated bit line, initially at zero volts, with capacitance cb. The cell has capacitance cf without switching. Reversing its polarisation adds the charge qs = 2·Pᵣ·A, with Pᵣ the magnitude of the remanent polarisation and A the electrode area. The signal is the settled bit-line voltage of a switched cell minus that of an unswitched one. Reversal is taken as complete if the settled cell voltage is at least vs. Both capacitances are constant, cf is the same for both stored states, and no charge leaks away.
-/

open Real

namespace ReadOutSignalOfAFerroelectric

/-- The derivative of the signal qs/(cb + cf) with respect to the bit-line capacitance cb is −qs/(cb + cf)². -/
theorem deriv_signal_wrt_bit_line_capacitance (cb cf qs : ℝ) (hcb : 0 < cb) (hcf : 0 < cf) (hqs : 0 < qs) :
    deriv (fun cb ↦ qs / (cb + cf)) cb = (-qs) / (cb + cf) ^ 2 := by
  have hder : HasDerivAt (fun cb ↦ qs / (cb + cf)) _ cb :=
    (hasDerivAt_const _ qs).fun_div ((hasDerivAt_id' _).add_const cf) (by positivity)
  rw [hder.deriv]
  ring

/-- The voltage left on the switched cell is (cb·vd − qs)/(cb + cf). Its derivative with respect to the bit-line capacitance cb is (cf·vd + qs)/(cb + cf)². -/
theorem deriv_switched_cell_voltage_wrt_bit_line_capacitance (cb cf qs vd : ℝ) (hcb : 0 < cb) (hcf : 0 < cf) (hqs : 0 < qs) (hvd : 0 < vd) :
    deriv (fun cb ↦ (cb * vd - qs) / (cb + cf)) cb = (cf * vd + qs) / (cb + cf) ^ 2 := by
  have hder : HasDerivAt (fun cb ↦ (cb * vd - qs) / (cb + cf)) _ cb :=
    (((hasDerivAt_id' _).mul_const vd).sub_const qs).fun_div ((hasDerivAt_id' _).add_const cf) (by positivity)
  rw [hder.deriv]
  ring

/-- The largest signal with complete reversal, for the bit line readjusted to its optimum at each supply voltage, is qs·(vd − vs)/(qs + cf·vd). Its derivative with respect to the supply voltage vd is qs·(qs + cf·vs)/(qs + cf·vd)². -/
theorem deriv_largest_signal_wrt_supply_voltage (cf qs vd vs : ℝ) (hcf : 0 < cf) (hqs : 0 < qs) (hvd : 0 < vd) (hvs : 0 < vs) :
    deriv (fun vd ↦ qs * (vd - vs) / (qs + cf * vd)) vd = qs * (qs + cf * vs) / (qs + cf * vd) ^ 2 := by
  have hder : HasDerivAt (fun vd ↦ qs * (vd - vs) / (qs + cf * vd)) _ vd :=
    (((hasDerivAt_id' _).sub_const vs).const_mul qs).fun_div (((hasDerivAt_id' _).const_mul cf).const_add qs) (by positivity)
  rw [hder.deriv]
  ring

end ReadOutSignalOfAFerroelectric
